import Mathlib

/-!
# Even and odd interface phonons of a free-standing polar slab

A homogeneous, isotropic polar slab of thickness d with sharp faces stands in vacuum. Its interface phonons with in-plane wavevector q are treated electrostatically, without damping, free carriers or a q-dependence of the bulk dielectric function. At frequency ω the slab has the dielectric function ε₁ = Kx·(ω² − ω_L²)/(ω² − ω_T²), where Kx is the high-frequency dielectric constant and ω_L and ω_T are the longitudinal and transverse optical frequencies. Gx stands for ω_L² − ω_T², and tt for tanh(qd/2). The symbols mE, mO and mS are the values of ω² − ω_T² for the mode with even potential, for the mode with odd potential, and at the frequency where ε₁ = −1, which both branches approach for qd ≫ 1.
-/

open Real

namespace EvenAndOddInterfacePhononsOf

/-- The frequency given by the even-branch formula satisfies the interface condition ε₁·tanh(qd/2) = −1. -/
theorem even_mode_satisfies_interface_condition (Kx Gx tt mE : ℝ) (hKx : 0 < Kx) (hGx : 0 < Gx) (htt : 0 < tt)
    (emE : mE = Gx * Kx * tt / (1 + Kx * tt)) :
    Kx * (mE - Gx) / mE * tt = -1 := by
  subst emE
  field_simp
  ring

/-- The frequency given by the odd-branch formula satisfies the interface condition ε₁·coth(qd/2) = −1. -/
theorem odd_mode_satisfies_interface_condition (Kx Gx tt mO : ℝ) (hKx : 0 < Kx) (hGx : 0 < Gx) (htt : 0 < tt)
    (emO : mO = Gx * Kx / (Kx + tt)) :
    Kx * (mO - Gx) / mO / tt = -1 := by
  subst emO
  field_simp
  ring

/-- With the branch formulas for mE and mO and the value mS at ε₁ = −1, the difference 1 − mE·mO/mS² is expressed through the high-frequency dielectric constant and tanh(qd/2) alone. -/
theorem one_sub_even_odd_product_over_limit_sq (Kx Gx tt mE mO mS : ℝ) (hKx : 0 < Kx) (hGx : 0 < Gx) (htt : 0 < tt)
    (emE : mE = Gx * Kx * tt / (1 + Kx * tt)) (emO : mO = Gx * Kx / (Kx + tt))
    (emS : mS = Gx * Kx / (1 + Kx)) :
    1 - mE * mO / mS ^ 2 = Kx * (1 - tt) ^ 2 / ((1 + Kx * tt) * (Kx + tt)) := by
  subst emS emO emE
  field_simp
  ring

end EvenAndOddInterfacePhononsOf
